import Mathlib

/-!
# Thermodynamic factor, Kirkwood–Buff integrals and coherency energy of a binary alloy

A cubic Cu–Ni crystal has Cu fraction x and Ni fraction 1 − x. In the regular-solution model the mixing energy per atom is Ωx(1 − x), w = Ω/(k_BT), and the logarithm of the Cu activity is ln x + w(1 − x)². P is the thermodynamic factor, d ln(Cu activity)/d ln x.

With all sites filled and no external stress, the Kirkwood–Buff integrals G_ab (1 = Cu, 2 = Ni), times the atomic density ρ, are ρG₁₂ = −1/P, ρG₁₁ = ((1 − x)/P − 1)/x and ρG₂₂ = (x/P − 1)/(1 − x).

For a coherent composition wave along [100], c11 and c12 are the elastic constants C₁₁ and C₁₂. The elastic strain is −e0 along both in-plane axes and, from zero normal stress, 2·c12·e0/c11 along the normal.
-/

open Real

namespace ThermodynamicFactorKirkwoodBuffIntegralsAnd

/-- For the regular-solution activity of Cu, x times the derivative of the log activity with respect to x is 1 − 2wx(1 − x). -/
theorem thermodynamic_factor_of_regular_solution (x w : ℝ) (hx : 0 < x) (hw : 0 < w) :
    x * deriv (fun x ↦ log x + w * (1 - x) ^ 2) x = 1 - 2 * w * x * (1 - x) := by
  have hder : HasDerivAt (fun x ↦ log x + w * (1 - x) ^ 2) _ x :=
    ((hasDerivAt_id' _).log (by positivity)).fun_add ((((hasDerivAt_id' _).const_sub 1).fun_pow 2).const_mul w)
  rw [hder.deriv]
  field_simp
  ring

/-- With the stated integrals of the filled crystal, the combination ρ(G₁₁ + G₂₂ − 2G₁₂) equals (1/P − 1)/(x(1 − x)). -/
theorem kirkwood_buff_combination_of_filled_crystal (x P : ℝ) (hx : 0 < x) (hP : 0 < P) (hne : 1 - x ≠ 0) (hne1 : x * (1 - x) ≠ 0) :
    ((1 - x) / P - 1) / x + (x / P - 1) / (1 - x) + 2 / P = (1 / P - 1) / (x * (1 - x)) := by
  field_simp
  ring

/-- For the stated normal and in-plane strains, the cubic elastic energy density equals (c11 + c12 − 2·c12²/c11)·e0². -/
theorem coherency_energy_density_along_100 (c11 c12 e0 : ℝ) (hc11 : 0 < c11) (hc12 : 0 < c12) (he0 : 0 < e0) :
    c11 * ((2 * c12 * e0 / c11) ^ 2 + 2 * e0 ^ 2) / 2 + c12 * ((-2) * (2 * c12 * e0 / c11) * e0 + e0 ^ 2) = (c11 + c12 - 2 * c12 ^ 2 / c11) * e0 ^ 2 := by
  field_simp
  ring

end ThermodynamicFactorKirkwoodBuffIntegralsAnd
